import Mathlib

/-!
# Two algebraic steps toward Hillert's grain size distribution in a thin film

Grains of radius R in a two-dimensional film obey dR/dt = c(1/R_c − 1/R), with constant c > 0, critical radius R_c(t) and conserved total area. The relative radius u = R/R_c is assumed to have a self-similar distribution P(u), so κ = R_c(dR_c/dt)/c is constant. The scaled rate of change of u is w = (R_c²/c) du/dt = 1 − 1/u − κu.

By the continuity equation, the scaled flux J = −wP of grains toward smaller u satisfies (dJ/du)/J = −2κu/(κu² − u + 1). For 0 < κ < 1/4, this denominator has two distinct positive zeros, a1 and a2, so (dJ/du)/J = −2u/((u − a1)(u − a2)). The symbol p denotes 2·a1/(a2 − a1). Hillert's distribution corresponds to κ = 1/4, where the zeros merge.
-/

open Real

namespace TwoAlgebraicStepsTowardHillertS

/-- For distinct positive a1 and a2 and positive u different from both, the expression −2u/((u − a1)(u − a2)) for the logarithmic derivative of the grain flux equals p/(u − a1) − (p + 2)/(u − a2), where p = 2·a1/(a2 − a1). -/
theorem flux_log_derivative_partial_fractions (u a1 a2 p : ℝ) (hu : 0 < u) (ha1 : 0 < a1) (ha2 : 0 < a2) (hne : a2 - a1 ≠ 0)
    (hne1 : (u - a1) * (u - a2) ≠ 0) (hne2 : u - a1 ≠ 0) (hne3 : u - a2 ≠ 0)
    (ep : p = 2 * a1 / (a2 - a1)) :
    (-2) * u / ((u - a1) * (u - a2)) = p / (u - a1) - (p + 2) / (u - a2) := by
  subst ep
  field_simp
  ring

/-- For κ = 1/4 and u > 0, the scaled rate of change of the relative radius, w = 1 − 1/u − u/4, equals −(2 − u)²/(4u). -/
theorem scaled_rate_factorization_at_kappa_one_quarter (u w : ℝ) (hu : 0 < u) (ew : w = 1 - 1 / u - u / 4) :
    w = (-(2 - u) ^ 2) / (4 * u) := by
  subst ew
  field_simp
  ring

end TwoAlgebraicStepsTowardHillertS
